import Mathlib

/-!
# Thickness loss and stress of a shrinking resist film bonded to a rigid wafer

A blanket resist film, perfectly bonded to a rigid wafer and free of traction on top, shrinks during a cure. The shrinkage is small, uniform and isotropic; the cured film is homogeneous, isotropic and linearly elastic.

ds is the fractional volume loss of an unconstrained piece. Es is Young's modulus and n is Poisson's ratio, taken positive where it is a variable. Gn = Es/(2(1 + n)) and Kn = Es/(3(1 − 2n)) are the shear and bulk moduli; Gs and Ks are these moduli taken as independent parameters. The bonded film's fractional thickness loss is written tS = ds(1 + n)/(3(1 − n)) or tK = 3·Ks·ds/(3·Ks + 4·Gs). Its in-plane stress, positive in tension, is sS = Es·ds/(3(1 − n)). The theorems take these formulas as given and prove algebra and calculus identities among them, with denominators assumed nonzero.
-/

open Real

namespace ThicknessLossAndStressOfA

/-- The shear and bulk moduli satisfy 1/(3·Gn) + 1/(9·Kn) = 1/Es, the reciprocal of Young's modulus. -/
theorem inverse_young_modulus_from_shear_and_bulk_moduli (Es n Gn Kn : ℝ) (hEs : 0 < Es) (hn : 0 < n) (hne : 3 * (1 - 2 * n) ≠ 0)
    (hne1 : 9 * Kn ≠ 0) (eGn : Gn = Es / (2 * (1 + n))) (eKn : Kn = Es / (3 * (1 - 2 * n))) :
    1 / (3 * Gn) + 1 / (9 * Kn) = 1 / Es := by
  subst eKn eGn
  field_simp
  ring

/-- The combination 1/(6·Gn) − 1/(9·Kn) of the shear and bulk moduli equals Poisson's ratio divided by Young's modulus. -/
theorem poisson_ratio_over_young_modulus_from_shear_and_bulk_moduli (Es n Gn Kn : ℝ) (hEs : 0 < Es) (hn : 0 < n) (hne : 3 * (1 - 2 * n) ≠ 0)
    (hne1 : 9 * Kn ≠ 0) (eGn : Gn = Es / (2 * (1 + n))) (eKn : Kn = Es / (3 * (1 - 2 * n))) :
    1 / (6 * Gn) - 1 / (9 * Kn) = n / Es := by
  subst eKn eGn
  field_simp
  ring

/-- The thickness loss tK satisfies Ks(ds − tK) = 4·Gs·tK/3, the condition that the stress normal to the film vanishes. -/
theorem thickness_loss_satisfies_free_surface_condition (ds Ks Gs tK : ℝ) (hds : 0 < ds) (hKs : 0 < Ks) (hGs : 0 < Gs)
    (etK : tK = 3 * Ks * ds / (3 * Ks + 4 * Gs)) :
    Ks * (ds - tK) = 4 * Gs * tK / 3 := by
  subst etK
  field_simp
  ring

/-- Three times the bulk modulus plus four times the shear modulus equals 3·Es(1 − n)/((1 − 2n)(1 + n)). -/
theorem three_bulk_plus_four_shear_in_young_modulus_and_poisson_ratio (Es n Gn Kn : ℝ) (hEs : 0 < Es) (hn : 0 < n) (hne : 3 * (1 - 2 * n) ≠ 0)
    (hne1 : (1 - 2 * n) * (1 + n) ≠ 0) (eGn : Gn = Es / (2 * (1 + n)))
    (eKn : Kn = Es / (3 * (1 - 2 * n))) :
    3 * Kn + 4 * Gn = 3 * Es * (1 - n) / ((1 - 2 * n) * (1 + n)) := by
  subst eKn eGn
  grind

/-- The thickness loss written with the bulk and shear moduli, 3·Kn·ds/(3·Kn + 4·Gn), equals the thickness loss tS written with Poisson's ratio. -/
theorem thickness_loss_formulas_agree (ds Es n Gn Kn tS : ℝ) (hds : 0 < ds) (hEs : 0 < Es) (hn : 0 < n)
    (hne : 3 * (1 - 2 * n) ≠ 0) (hne1 : 3 * (1 - n) ≠ 0) (hne2 : 3 * Kn + 4 * Gn ≠ 0)
    (eGn : Gn = Es / (2 * (1 + n))) (eKn : Kn = Es / (3 * (1 - 2 * n)))
    (etS : tS = ds * (1 + n) / (3 * (1 - n))) :
    3 * Kn * ds / (3 * Kn + 4 * Gn) = tS := by
  subst etS eKn eGn
  grind

/-- The in-plane stress equals twice the shear modulus times the fractional thickness loss. -/
theorem stress_eq_twice_shear_modulus_times_thickness_loss (ds Es n Gn sS tS : ℝ) (hds : 0 < ds) (hEs : 0 < Es) (hn : 0 < n) (hne : 3 * (1 - n) ≠ 0)
    (eGn : Gn = Es / (2 * (1 + n))) (esS : sS = Es * ds / (3 * (1 - n)))
    (etS : tS = ds * (1 + n) / (3 * (1 - n))) :
    2 * Gn * tS = sS := by
  subst etS esS eGn
  field_simp

/-- The in-plane stress written with the bulk and shear moduli, 6·Kn·Gn·ds/(3·Kn + 4·Gn), equals the stress sS written with Young's modulus and Poisson's ratio. -/
theorem in_plane_stress_formulas_agree (ds Es n Gn Kn sS : ℝ) (hds : 0 < ds) (hEs : 0 < Es) (hn : 0 < n)
    (hne : 3 * (1 - 2 * n) ≠ 0) (hne1 : 3 * (1 - n) ≠ 0) (hne2 : 3 * Kn + 4 * Gn ≠ 0)
    (eGn : Gn = Es / (2 * (1 + n))) (eKn : Kn = Es / (3 * (1 - 2 * n)))
    (esS : sS = Es * ds / (3 * (1 - n))) :
    6 * Kn * Gn * ds / (3 * Kn + 4 * Gn) = sS := by
  subst esS eKn eGn
  grind

/-- At the thickness loss tS, the energies per unit volume for the change of volume, Kn(ds − tS)²/2, and for the change of shape, 2·Gn·tS²/3, add up to Es·ds²/(9(1 − n)). -/
theorem stored_energy_density_at_thickness_loss (ds Es n Gn Kn tS : ℝ) (hds : 0 < ds) (hEs : 0 < Es) (hn : 0 < n)
    (hne : 3 * (1 - 2 * n) ≠ 0) (hne1 : 3 * (1 - n) ≠ 0) (hne2 : 9 * (1 - n) ≠ 0)
    (eGn : Gn = Es / (2 * (1 + n))) (eKn : Kn = Es / (3 * (1 - 2 * n)))
    (etS : tS = ds * (1 + n) / (3 * (1 - n))) :
    Kn * (ds - tS) ^ 2 / 2 + 2 * Gn * tS ^ 2 / 3 = Es * ds ^ 2 / (9 * (1 - n)) := by
  subst etS eKn eGn
  grind

/-- The ratio of the thickness loss to the free volume loss has the derivative 2/(3(1 − n)²) with respect to Poisson's ratio n. -/
theorem derivative_of_thickness_share_in_poisson_ratio (ds n : ℝ) (hds : 0 < ds) (hn : 0 < n) (hne : 3 * (1 - n) ≠ 0)
    (hne1 : 3 * (1 - n) ^ 2 ≠ 0) :
    deriv (fun n ↦ ds * (1 + n) / (3 * (1 - n)) / ds) n = 2 / (3 * (1 - n) ^ 2) := by
  have hder : HasDerivAt (fun n ↦ ds * (1 + n) / (3 * (1 - n)) / ds) _ n :=
    ((((hasDerivAt_id' _).const_add 1).const_mul ds).fun_div (((hasDerivAt_id' _).const_sub 1).const_mul 3) hne).div_const ds
  rw [hder.deriv]
  field_simp
  ring

/-- At Poisson's ratio 0, the thickness loss formula gives one third of the free volume loss. -/
theorem thickness_loss_at_poisson_ratio_zero (ds : ℝ) (hds : 0 < ds) :
    ds * (1 + 0) / (3 * (1 - 0)) = ds / 3 := by
  ring

/-- At Poisson's ratio 1/3, the thickness loss formula gives two thirds of the free volume loss. -/
theorem thickness_loss_at_poisson_ratio_one_third (ds : ℝ) (hds : 0 < ds) :
    ds * (1 + 1 / 3) / (3 * (1 - 1 / 3)) = 2 * ds / 3 := by
  ring

/-- The free volume loss minus the fractional thickness loss of the bonded film equals 2(1 − 2n)·ds/(3(1 − n)). -/
theorem free_volume_loss_minus_thickness_loss (ds n tS : ℝ) (hds : 0 < ds) (hn : 0 < n) (hne : 3 * (1 - n) ≠ 0)
    (etS : tS = ds * (1 + n) / (3 * (1 - n))) :
    ds - tS = 2 * (1 - 2 * n) * ds / (3 * (1 - n)) := by
  subst etS
  grind

end ThicknessLossAndStressOfA
